import Mathlib

/-!
# Local-field factors in infrared absorption and Raman scattering

Nonpolar, randomly oriented molecules with one harmonic mode absorb and Raman-scatter light in a transparent dielectric, described by Lorentz's local field or Onsager's spherical cavity (radius b). SI units: e0=ε₀, cc=c, hb=ħ. Angular frequencies: w (light), wa (band), ws (Stokes). Background refractive indices: nn, na (laser), nb (Stokes), or the model ca+cb·w²; group indices: ng, ngs (Stokes). Local-field factors: Lf (infrared), La (laser), Lb (Stokes). Ef is the macroscopic field amplitude, Ps a source polarization, Vq the quantization volume, Mq the photon number. With mass-weighted mode coordinate Q, m2=|dμ/dQ|², and Gq is the orientational mean of (eₛ·dα/dQ·eₗ)², for dipole μ, polarizability α, and Stokes and laser polarization vectors eₛ, eₗ. Qa is Q's amplitude or, where stated, its 0→1 matrix element. With electronic polarizability αₑ, y=αₑ/(4πε₀b³); a guest molecule's index nm1 is defined by y=(nm1²−1)/(nm1²+2).
-/

open Real

namespace LocalFieldFactorsInInfraredAbsorption

/-- In units with ε₀ = 1, the polarization P = (nn² − 1)·Ef + f·Ps, with f = (nn² + 2)/3, solves the Lorentz-field equation P = 3x·(Ef + P/3) + Ps, where x = (nn² − 1)/(nn² + 2). -/
theorem source_polarization_enhanced_by_lorentz_factor (nn Ef Ps : ℝ) (hnn : 0 < nn) (hEf : 0 < Ef) (hPs : 0 < Ps) :
    3 * (nn ^ 2 - 1) / (nn ^ 2 + 2) * (Ef + ((nn ^ 2 - 1) * Ef + (nn ^ 2 + 2) / 3 * Ps) / 3) + Ps = (nn ^ 2 - 1) * Ef + (nn ^ 2 + 2) / 3 * Ps := by
  field_simp
  ring

/-- The classical Stokes power per solid angle, divided by the laser irradiance in the medium, equals (nb/na)·La²·Lb² times the gas-phase expression ws⁴·Gq·Qa²/(64π²ε₀²c⁴). -/
theorem classical_raman_cross_section_in_medium (Ef cc e0 na nb ws Gq Qa La Lb : ℝ) (hEf : 0 < Ef) (hcc : 0 < cc) (he0 : 0 < e0)
    (hna : 0 < na) (hnb : 0 < nb) (hws : 0 < ws) (hGq : 0 < Gq) (hQa : 0 < Qa) (hLa : 0 < La)
    (hLb : 0 < Lb) :
    nb * e0 * cc / 2 * (ws ^ 2 * Lb * (Qa * La * Ef / 2) / (4 * π * e0 * cc ^ 2)) ^ 2 * Gq / (na * e0 * cc * Ef ^ 2 / 2) = nb / na * La ^ 2 * Lb ^ 2 * ws ^ 4 * Gq * Qa ^ 2 / (64 * π ^ 2 * e0 ^ 2 * cc ^ 4) := by
  field_simp
  ring

/-- Onsager's cavity-field factor 3nn²/(2nn² + 1), divided by the reaction-field correction 1 − 2(nn² − 1)y/(2nn² + 1), equals 3nn²/(2nn² + 1 − 2(nn² − 1)y), provided the denominators are nonzero. -/
theorem onsager_local_field_factor_closed_form (y nn : ℝ) (hy : 0 < y) (hnn : 0 < nn)
    (hne : 1 - 2 * (nn ^ 2 - 1) * y / (2 * nn ^ 2 + 1) ≠ 0)
    (hne1 : 2 * nn ^ 2 + 1 - 2 * (nn ^ 2 - 1) * y ≠ 0) :
    3 * nn ^ 2 / (2 * nn ^ 2 + 1) / (1 - 2 * (nn ^ 2 - 1) * y / (2 * nn ^ 2 + 1)) = 3 * nn ^ 2 / (2 * nn ^ 2 + 1 - 2 * (nn ^ 2 - 1) * y) := by
  field_simp

/-- The polynomial 9nn² + 2(nn² − 1)², which multiplies y in the self-consistency condition for a neat liquid, factors as (2nn² + 1)(nn² + 2). -/
theorem neat_liquid_closure_polynomial_factors (nn : ℝ) (hnn : 0 < nn) :
    9 * nn ^ 2 + 2 * (nn ^ 2 - 1) ^ 2 = (2 * nn ^ 2 + 1) * (nn ^ 2 + 2) := by
  ring

/-- For the model index n = ca + cb·w², Brillouin's energy-density coefficient [d(w·n²)/dw + n²]/4 equals half the product of n and the group index ca + 3cb·w². -/
theorem brillouin_energy_density_for_quadratic_index (w ca cb : ℝ) (hw : 0 < w) (hca : 0 < ca) (hcb : 0 < cb) :
    (deriv (fun w ↦ w * (ca + cb * w ^ 2) ^ 2) w + (ca + cb * w ^ 2) ^ 2) / 4 = (ca + cb * w ^ 2) * (ca + 3 * cb * w ^ 2) / 2 := by
  have hder : HasDerivAt (fun w ↦ w * (ca + cb * w ^ 2) ^ 2) _ w :=
    (hasDerivAt_id' _).fun_mul (((((hasDerivAt_id' _).fun_pow 2).const_mul cb).const_add ca).fun_pow 2)
  rw [hder.deriv]
  ring

/-- With squared field per photon ℰ² = ħw/(2ε₀·nn·ng·Vq) and squared amplitude |E|² = 4Mq·ℰ², the energy density ½ε₀·nn·ng·|E|² times the volume Vq equals Mq·ħw. -/
theorem field_per_photon_gives_mode_energy (nn w hb e0 Vq Mq ng : ℝ) (hnn : 0 < nn) (hw : 0 < w) (hhb : 0 < hb) (he0 : 0 < e0)
    (hVq : 0 < Vq) (hMq : 0 < Mq) (hng : 0 < ng) :
    e0 * nn * ng / 2 * 4 * Mq * (hb * w / (2 * e0 * nn * ng * Vq)) * Vq = Mq * hb * w := by
  field_simp
  ring

/-- For the model index n = ca + cb·w² and wavenumber k = n·w/c, the mode density Vq·[d(k³/3)/dw]/(8π³) equals Vq·n²·w²/(8π³c³) times the group index ca + 3cb·w². -/
theorem mode_density_for_quadratic_index (w cc Vq ca cb : ℝ) (hw : 0 < w) (hcc : 0 < cc) (hVq : 0 < Vq) (hca : 0 < ca)
    (hcb : 0 < cb) :
    Vq * deriv (fun w ↦ ((ca + cb * w ^ 2) * w / cc) ^ 3 / 3) w / (8 * π ^ 3) = Vq * (ca + cb * w ^ 2) ^ 2 * (ca + 3 * cb * w ^ 2) * w ^ 2 / (8 * π ^ 3 * cc ^ 3) := by
  have hder : HasDerivAt (fun w ↦ ((ca + cb * w ^ 2) * w / cc) ^ 3 / 3) _ w :=
    (((((((hasDerivAt_id' _).fun_pow 2).const_mul cb).const_add ca).fun_mul (hasDerivAt_id' _)).div_const cc).fun_pow 3).div_const 3
  rw [hder.deriv]
  ring

/-- The golden-rule absorption rate, with its delta function omitted, divided by the photon flux Mq·c/(ng·Vq), equals (Lf²/nn)·(π·m2/(6ε₀c))·(w/wa). The photon number, quantization volume, group index and ħ cancel. -/
theorem golden_rule_absorption_rate_per_photon_flux (nn w wa hb cc e0 Vq Mq ng m2 Lf : ℝ) (hnn : 0 < nn) (hw : 0 < w) (hwa : 0 < wa)
    (hhb : 0 < hb) (hcc : 0 < cc) (he0 : 0 < e0) (hVq : 0 < Vq) (hMq : 0 < Mq) (hng : 0 < ng)
    (hm2 : 0 < m2) (hLf : 0 < Lf) :
    2 * π / hb ^ 2 * Mq * Lf ^ 2 * (hb * w / (2 * e0 * nn * ng * Vq)) * (m2 / 3) * (hb / (2 * wa)) / (Mq * cc / (ng * Vq)) = Lf ^ 2 / nn * π * m2 / (6 * e0 * cc) * w / wa := by
  field_simp
  ring

/-- At the Stokes frequency, the squared field per photon times the mode density equals ħ·nb·ws³/(16π³ε₀c³), independent of the group index and the quantization volume. -/
theorem stokes_field_squared_times_mode_density (hb cc e0 Vq ngs nb ws : ℝ) (hhb : 0 < hb) (hcc : 0 < cc) (he0 : 0 < e0) (hVq : 0 < Vq)
    (hngs : 0 < ngs) (hnb : 0 < nb) (hws : 0 < ws) :
    hb * ws / (2 * e0 * nb * ngs * Vq) * Vq * nb ^ 2 * ngs * ws ^ 2 / (8 * π ^ 3 * cc ^ 3) = hb * nb * ws ^ 3 / (16 * π ^ 3 * e0 * cc ^ 3) := by
  field_simp
  ring

/-- Here Qa is the 0→1 matrix element of Q. The classical expression for the gas-phase Raman cross-section, taken at vibrational amplitude 2Qa, equals the golden-rule expression ws⁴·Gq·Qa²/(16π²ε₀²c⁴). -/
theorem classical_raman_matches_quantum_at_twice_matrix_element (cc e0 ws Gq Qa : ℝ) (hcc : 0 < cc) (he0 : 0 < e0) (hws : 0 < ws) (hGq : 0 < Gq)
    (hQa : 0 < Qa) :
    ws ^ 4 * Gq * (2 * Qa) ^ 2 / (64 * π ^ 2 * e0 ^ 2 * cc ^ 4) = ws ^ 4 * Gq * Qa ^ 2 / (16 * π ^ 2 * e0 ^ 2 * cc ^ 4) := by
  ring

/-- For a guest of index nm1 in a host of index nn, the cavity local-field factor nn²(nm1² + 2)/(2nn² + nm1²) minus the Lorentz factor (nn² + 2)/3 equals 2(nn² − 1)(nm1² − nn²)/(3(2nn² + nm1²)). -/
theorem guest_local_field_factor_minus_lorentz_factor (nn nm1 : ℝ) (hnn : 0 < nn) (hnm1 : 0 < nm1) :
    nn ^ 2 * (nm1 ^ 2 + 2) / (2 * nn ^ 2 + nm1 ^ 2) - (nn ^ 2 + 2) / 3 = 2 * (nn ^ 2 - 1) * (nm1 ^ 2 - nn ^ 2) / (3 * (2 * nn ^ 2 + nm1 ^ 2)) := by
  field_simp
  ring

end LocalFieldFactorsInInfraredAbsorption
